import Mathlib

/-!
# First passage of an oxide trap through a metastable state

An electron trap in the gate oxide of an nMOS transistor is empty in state 1, filled in a metastable configuration in state 2′, and filled in a relaxed configuration in state 2. Jumps are Markovian with constant positive rates: a for capture (1 → 2′), b for emission (2′ → 1) and w for relaxation (2′ → 2). The first passage starts in state 1 and ends on arrival in state 2. Its mean time is (a + b + w)/(a·w). With time measured in units of this mean, the density of the passage time depends only on the shape parameter χ = a·w/(a + b + w)². The mean number of captures during the passage is (b + w)/w, and the mean stays per visit are 1/a in state 1 and 1/(b + w) in state 2′.
-/

open Real

namespace FirstPassageOfAnOxideTrap

/-- At fixed emission rate b and relaxation rate w, the derivative of the shape parameter χ with respect to the capture rate a is zero at a = b + w. -/
theorem shape_parameter_stationary_in_capture_rate (b w : ℝ) (hb : 0 < b) (hw : 0 < w) :
    deriv (fun a ↦ a * w / (a + b + w) ^ 2) (b + w) = 0 := by
  have hder : HasDerivAt (fun a ↦ a * w / (a + b + w) ^ 2) _ (b + w) :=
    ((hasDerivAt_id' _).mul_const w).fun_div ((((hasDerivAt_id' _).add_const b).add_const w).fun_pow 2) (by positivity)
  rw [hder.deriv]
  ring

/-- The mean number of captures, multiplied by the sum of the mean stays in states 1 and 2′, equals the mean first-passage time from state 1 to state 2. -/
theorem captures_mul_mean_stays_eq_mean_passage_time (a b w : ℝ) (ha : 0 < a) (hb : 0 < b) (hw : 0 < w) :
    (b + w) / w * (1 / a + 1 / (b + w)) = (a + b + w) / (a * w) := by
  field_simp
  ring

end FirstPassageOfAnOxideTrap
